import Mathlib

/-!
# Energy of a two-exponent trial function for H⁻ and two-electron ions

Two electrons move around a fixed nucleus of charge Z (nonrelativistic, hartree atomic units). The singlet trial function is exp(−ar₁−br₂) + exp(−br₁−ar₂), with exponents a, b > 0. Its energy is taken as given:

Eab = [(a²+b²)/2 − Z(a+b) + J + S2·(ab − Z(a+b) + 5(a+b)/16)]/(1+S2).

Here S2 = 64a³b³/(a+b)⁶ is the squared overlap of the two normalised 1s orbitals, and J = ab(a²+3ab+b²)/(a+b)³ is their Coulomb integral. D is the energy of the unsymmetrised orbital product. G is the Hamiltonian matrix element between this product and the one with the electrons exchanged, divided by S2.

For H⁻ (Z = 1), put t = b/a. Then S2t is the squared overlap expressed in t, g = (b−J)/a, and a²P and −aW are the kinetic and potential energies of the trial function.
-/

open Real

namespace EnergyOfATwoExponentTrial

/-- For equal exponents b = a, the trial energy reduces to a² − 2(Z − 5/16)a. -/
theorem energy_at_equal_exponents (a Z : ℝ) (ha : 0 < a) (hZ : 0 < Z) :
    ((a ^ 2 + a ^ 2) / 2 - Z * (a + a) + a * a * (a ^ 2 + 3 * a * a + a ^ 2) / (a + a) ^ 3 + 64 * a ^ 3 * a ^ 3 / (a + a) ^ 6 * (a * a - Z * (a + a) + 5 * (a + a) / 16)) / (1 + 64 * a ^ 3 * a ^ 3 / (a + a) ^ 6) = a ^ 2 - 2 * (Z - 5 / 16) * a := by
  field_simp
  ring

/-- The trial energy is the weighted mean (D + S2·G)/(1 + S2) of the product energy D = (a² + b²)/2 − Z(a + b) + J and the crossed part G = ab − (Z − 5/16)(a + b). -/
theorem energy_is_weighted_mean_of_direct_and_crossed_parts (a b Z J D S2 Eab G : ℝ) (ha : 0 < a) (hb : 0 < b) (hZ : 0 < Z)
    (eJ : J = a * b * (a ^ 2 + 3 * a * b + b ^ 2) / (a + b) ^ 3)
    (eD : D = (a ^ 2 + b ^ 2) / 2 - Z * (a + b) + J)
    (eS2 : S2 = 64 * a ^ 3 * b ^ 3 / (a + b) ^ 6)
    (eEab : Eab = ((a ^ 2 + b ^ 2) / 2 - Z * (a + b) + J + S2 * (a * b - Z * (a + b) + 5 * (a + b) / 16)) / (1 + S2))
    (eG : G = a * b - (Z - 5 / 16) * (a + b)) :
    Eab = (D + S2 * G) / (1 + S2) := by
  subst eG eEab eS2 eD eJ
  ring

/-- For Z = 1 and b = ta, the energy of the unsymmetrised product equals a²(1 + t²)/2 − a(1 + g), where g = t³(2 + t)/(1 + t)³. -/
theorem hydride_product_energy_in_terms_of_exponent_ratio (a t g : ℝ) (ha : 0 < a) (ht : 0 < t) (eg : g = t ^ 3 * (2 + t) / (1 + t) ^ 3) :
    (a ^ 2 + (t * a) ^ 2) / 2 - 1 * (a + t * a) + a * (t * a) * (a ^ 2 + 3 * a * (t * a) + (t * a) ^ 2) / (a + t * a) ^ 3 = a ^ 2 * (1 + t ^ 2) / 2 - a * (1 + g) := by
  subst eg
  field_simp
  ring

/-- For Z = 1 and b = ta, the trial energy equals a²P − aW, where P and W depend only on the exponent ratio t. -/
theorem hydride_energy_quadratic_at_fixed_exponent_ratio (a t S2t P W : ℝ) (ha : 0 < a) (ht : 0 < t) (eS2t : S2t = 64 * t ^ 3 / (1 + t) ^ 6)
    (eP : P = ((1 + t ^ 2) / 2 + S2t * t) / (1 + S2t))
    (eW : W = ((1 + t) * (1 + S2t) - t * (1 + 3 * t + t ^ 2) / (1 + t) ^ 3 - 5 * S2t * (1 + t) / 16) / (1 + S2t)) :
    ((a ^ 2 + (t * a) ^ 2) / 2 - 1 * (a + t * a) + a * (t * a) * (a ^ 2 + 3 * a * (t * a) + (t * a) ^ 2) / (a + t * a) ^ 3 + 64 * a ^ 3 * (t * a) ^ 3 / (a + t * a) ^ 6 * (a * (t * a) - 1 * (a + t * a) + 5 * (a + t * a) / 16)) / (1 + 64 * a ^ 3 * (t * a) ^ 3 / (a + t * a) ^ 6) = a ^ 2 * P - a * W := by
  subst eW eP eS2t
  field_simp
  ring

end EnergyOfATwoExponentTrial
